import Mathlib

/-!
# Linear magnetoelectric response: energy form and strain-mediated coupling ratio

A linear magnetoelectric medium undergoes slow, isothermal, reversible changes from a working point. The electric field changes by ef along one direction and the magnetic field by hf along another. For these directions, ep is the absolute permittivity at fixed magnetic field, mm the absolute permeability at fixed electric field, and al the magnetoelectric coefficient.

In a composite model, two phases share a strain change S. With changes D of electric displacement and B of magnetic flux density, the energy density is ½·aa·D² + ½·bb·B² + ½·cc·S² − pp·D·S − qq·B·S. The squared electric and magnetic coupling factors are kes = pp²/(aa·cc) and kms = qq²/(bb·cc). At constant mechanical load, the composite's squared magnetoelectric coefficient divided by the product of its permittivity and permeability is the coupling ratio Rs = kes·kms/((1 − kes)·(1 − kms)).
-/

open Real

namespace LinearMagnetoelectricResponseEnergyFormAnd

/-- For positive permittivity, permeability and magnetoelectric coefficient, the quadratic form in the electric and magnetic field changes equals the permittivity times a completed square plus (mm − al²/ep)·hf². -/
theorem magnetoelectric_quadratic_form_complete_square (ep mm al ef hf : ℝ) (hep : 0 < ep) (hmm : 0 < mm) (hal : 0 < al) :
    ep * ef ^ 2 + 2 * al * ef * hf + mm * hf ^ 2 = ep * (ef + al * hf / ep) ^ 2 + (mm - al ^ 2 / ep) * hf ^ 2 := by
  field_simp
  ring

/-- In the strain-coupled composite, the coupling ratio differs from 1 by 1 − Rs = (1 − kes − kms)/((1 − kes)·(1 − kms)), provided that neither kes nor kms equals 1. -/
theorem one_sub_strain_coupling_ratio (aa bb cc pp qq kes kms Rs : ℝ) (haa : 0 < aa) (hbb : 0 < bb) (hcc : 0 < cc)
    (hpp : 0 < pp) (hqq : 0 < qq) (hne : (1 - kes) * (1 - kms) ≠ 0)
    (ekes : kes = pp ^ 2 / (aa * cc)) (ekms : kms = qq ^ 2 / (bb * cc))
    (eRs : Rs = kes * kms / ((1 - kes) * (1 - kms))) :
    1 - Rs = (1 - kes - kms) / ((1 - kes) * (1 - kms)) := by
  subst eRs ekms ekes
  grind

end LinearMagnetoelectricResponseEnergyFormAnd
